import Mathlib

/-!
# Landau free energy of L1₂ ordering in a model Cu–Au alloy

In a model Cu–Au alloy on a rigid fcc lattice, ordering is described by the real, uniform amplitudes x, y, z of the concentration waves at the three X points. With the invariants J2 = x² + y² + z² and J4 = x⁴ + y⁴ + z⁴, the Landau free energy per site, measured from the disordered state and truncated at fourth degree, is taken to be

f = (Ap/2)·th·J2 − wp·xyz + (up/4)·J2² + (vp/4)·J4.

Here th = T − T₀ is the temperature measured from T₀, where the quadratic term vanishes, and Ap, wp, up, vp are positive model parameters. The L1₂ structure has equal amplitudes x = y = z = et. Along this line the free energy is called fline, and bp stands for 3·up + vp. The theorems about this line assume et > 0 and th > 0.
-/

open Real

namespace LandauFreeEnergyOfLOrdering

/-- The quartic invariant J4 exceeds J2²/3 by one third of the sum of the squared pairwise differences of x², y² and z². -/
theorem quartic_invariant_excess_eq_sum_of_squares (x y z J2 J4 : ℝ) (eJ2 : J2 = x ^ 2 + y ^ 2 + z ^ 2) (eJ4 : J4 = x ^ 4 + y ^ 4 + z ^ 4) :
    J4 - J2 ^ 2 / 3 = ((x ^ 2 - y ^ 2) ^ 2 + (x ^ 2 - z ^ 2) ^ 2 + (y ^ 2 - z ^ 2) ^ 2) / 3 := by
  subst eJ4 eJ2
  ring

/-- When all three amplitudes equal et, as in the L1₂ structure, the Landau free energy reduces to (3/2)·Ap·th·et² − wp·et³ + (3/4)·(3·up + vp)·et⁴. -/
theorem free_energy_at_equal_amplitudes (et th Ap wp up vp : ℝ) (het : 0 < et) (hth : 0 < th) (hAp : 0 < Ap) (hwp : 0 < wp)
    (hup : 0 < up) (hvp : 0 < vp) :
    Ap / 2 * th * (et ^ 2 + et ^ 2 + et ^ 2) - wp * (et * et * et) + up / 4 * (et ^ 2 + et ^ 2 + et ^ 2) ^ 2 + vp / 4 * (et ^ 4 + et ^ 4 + et ^ 4) = 3 / 2 * Ap * th * et ^ 2 - wp * et ^ 3 + 3 / 4 * (3 * up + vp) * et ^ 4 := by
  ring

/-- The free energy along the L1₂ line equals (3/2)·Ap·(T − Tₜ)·et² + (3/4)·bp·et²·(et − ηₜ)², where Tₜ = T₀ + 2·wp²/(9·Ap·bp) and ηₜ = 2·wp/(3·bp). -/
theorem free_energy_at_equal_amplitudes_completed_square (et th Ap wp bp fline : ℝ) (het : 0 < et) (hth : 0 < th) (hAp : 0 < Ap) (hwp : 0 < wp)
    (hbp : 0 < bp)
    (efline : fline = 3 / 2 * Ap * th * et ^ 2 - wp * et ^ 3 + 3 / 4 * bp * et ^ 4) :
    fline = 3 / 2 * Ap * (th - 2 * wp ^ 2 / (9 * Ap * bp)) * et ^ 2 + 3 / 4 * bp * et ^ 2 * (et - 2 * wp / (3 * bp)) ^ 2 := by
  subst efline
  field_simp
  ring

end LandauFreeEnergyOfLOrdering
